import Mathlib

/-!
# Disorder scattering factor of an iron-rich B2 Fe–Al alloy

Fe and Al atoms occupy a rigid body-centred cubic lattice without vacancies, with sublattices α (cube corners) and β (cube centres). Counting Fe as +1 and Al as −1, the average occupation is d + s on α and d − s on β. Here d is the composition offset, so the iron fraction is (1 + d)/2, and s is the order parameter, at most 1 − d. Sites are occupied independently, and degenerate free electrons scatter off the atoms' contact potentials to lowest order, with a Fermi surface too small for Bragg scattering. In this model the resistivity of the quenched alloy, divided by that of the disordered equiatomic alloy, is r = 1 − d² − s²; the theorems take this expression as given. The symbol xa is the Al fraction on α, and ya is the Fe fraction on β.
-/

open Real

namespace DisorderScatteringFactorOfAnIron

/-- For an iron excess d > 0, the resistivity ratio 1 − d² − s² evaluated at the saturated order parameter s = 1 − d equals 2d(1 − d). -/
theorem resistivity_ratio_at_saturated_order (d : ℝ) (hd : 0 < d) :
    1 - d ^ 2 - (1 - d) ^ 2 = 2 * d * (1 - d) := by
  ring

/-- For s > 0 and d > 0, with antisite fractions xa = (1 − d − s)/2 and ya = (1 + d − s)/2, the resistivity ratio 1 − d² − s² equals 2·xa·(1 − xa) + 2·ya·(1 − ya). -/
theorem resistivity_ratio_in_antisite_fractions (s d xa ya : ℝ) (hs : 0 < s) (hd : 0 < d) (exa : xa = (1 - d - s) / 2)
    (eya : ya = (1 + d - s) / 2) :
    2 * xa * (1 - xa) + 2 * ya * (1 - ya) = 1 - d ^ 2 - s ^ 2 := by
  subst eya exa
  ring

end DisorderScatteringFactorOfAnIron
